import Mathlib

/-!
# Geminal coefficients and orbital occupations in a model of the beryllium atom

Beryllium is modelled as an antisymmetrized geminal power: two electron pairs in 1s, 2s and three 2p orbitals, with real nonzero geminal coefficients η, equal for the 2p orbitals. Put ys = (η_2p/η_2s)² and ts = (η_2s/η_1s)². The determinant classes 1s²2s², 1s²2p², 2s²2p² and 2p²2p′² have 1, 3, 3 and 3 members, each weighing 1, ys, ts·ys and ts·ys², respectively. Ds is the total weight, and probabilities are weights divided by Ds.

With n the occupation of one orbital, ks = 1 − n_1s/2 is the probability of an empty 1s core, and ws = 3·n_2p/2 is the mean number of pairs in the 2p shell. Further, rs = ys/(1 + ys), and Tcs is the magnitude of the core transfer ⟨P†_2p P_1s⟩, where P† creates a pair in one orbital. The expressions for these quantities in ys and ts are taken as premises.
-/

open Real

namespace GeminalCoefficientsAndOrbitalOccupationsIn

/-- The mean number ws of 2p pairs is the average of 3·ys/(1 + 3·ys) and (1 + 2·ys)/(1 + ys), weighted by the probabilities 1 − ks of a filled core and ks of an empty core. -/
theorem mean_2p_pairs_split_by_core_filling (ys ts Ds ks ws : ℝ) (hys : 0 < ys) (hts : 0 < ts)
    (eDs : Ds = 1 + 3 * ys + 3 * ts * ys + 3 * ts * ys ^ 2)
    (eks : ks = 1 - (1 + 3 * ys) / Ds) (ews : ws = 3 * ys * (1 + ts + 2 * ts * ys) / Ds) :
    ws = (1 - ks) * 3 * ys / (1 + 3 * ys) + ks * (1 + 2 * ys) / (1 + ys) := by
  subst ews eks eDs
  field_simp
  ring

/-- The squared coefficient ratio ys satisfies A·ys² + B·ys = ws − ks, where A = 3(1 + ks − ws) and B = 3 + 2·ks − 4·ws depend only on the occupations. -/
theorem squared_2p_coefficient_satisfies_quadratic (ys ts Ds ks ws : ℝ) (hys : 0 < ys) (hts : 0 < ts)
    (eDs : Ds = 1 + 3 * ys + 3 * ts * ys + 3 * ts * ys ^ 2)
    (eks : ks = 1 - (1 + 3 * ys) / Ds) (ews : ws = 3 * ys * (1 + ts + 2 * ts * ys) / Ds) :
    3 * (1 + ks - ws) * ys ^ 2 + (3 + 2 * ks - 4 * ws) * ys = ws - ks := by
  subst ews eks eDs
  field_simp
  ring

/-- The 2s occupation, 2(1 + 3·ts·ys)/Ds, equals 2(1 + ks − ws). -/
theorem occupation_2s_from_sum_rule (ys ts Ds ks ws : ℝ) (hys : 0 < ys) (hts : 0 < ts)
    (eDs : Ds = 1 + 3 * ys + 3 * ts * ys + 3 * ts * ys ^ 2)
    (eks : ks = 1 - (1 + 3 * ys) / Ds) (ews : ws = 3 * ys * (1 + ts + 2 * ts * ys) / Ds) :
    2 * (1 + 3 * ts * ys) / Ds = 2 * (1 + ks - ws) := by
  subst ews eks eDs
  field_simp
  ring

/-- The squared coefficient ratio ts is recovered from ys and the empty-core probability as ks(1 + 3·ys)/(3(1 − ks)·ys·(1 + ys)), provided the denominator is nonzero. -/
theorem core_parameter_from_empty_core_probability (ys ts Ds ks : ℝ) (hys : 0 < ys) (hts : 0 < ts) (hne : 3 * (1 - ks) * ys * (1 + ys) ≠ 0)
    (eDs : Ds = 1 + 3 * ys + 3 * ts * ys + 3 * ts * ys ^ 2)
    (eks : ks = 1 - (1 + 3 * ys) / Ds) :
    ks * (1 + 3 * ys) / (3 * (1 - ks) * ys * (1 + ys)) = ts := by
  subst eks eDs
  grind

/-- At fixed ys, the derivative of ln Ds with respect to ln ts, written ts·∂(ln Ds)/∂ts, equals the empty-core probability ks. -/
theorem empty_core_probability_eq_log_derivative_of_total_weight (ys ts Ds ks : ℝ) (hys : 0 < ys) (hts : 0 < ts)
    (eDs : Ds = 1 + 3 * ys + 3 * ts * ys + 3 * ts * ys ^ 2)
    (eks : ks = 1 - (1 + 3 * ys) / Ds) :
    ts * deriv (fun ts ↦ log (1 + 3 * ys + 3 * ts * ys + 3 * ts * ys ^ 2)) ts = ks := by
  subst eks eDs
  have hder : HasDerivAt (fun ts ↦ log (1 + 3 * ys + 3 * ts * ys + 3 * ts * ys ^ 2)) _ ts :=
    (((((hasDerivAt_id' _).const_mul 3).mul_const ys).const_add (1 + 3 * ys)).fun_add (((hasDerivAt_id' _).const_mul 3).mul_const (ys ^ 2))).log (by positivity)
  rw [hder.deriv]
  field_simp
  ring

/-- At fixed ys, the derivative of the empty-core probability ks with respect to ln ts equals ks(1 − ks), the variance of the number of pairs missing from 1s. -/
theorem empty_core_probability_response_eq_variance (ys ts Ds ks : ℝ) (hys : 0 < ys) (hts : 0 < ts)
    (eDs : Ds = 1 + 3 * ys + 3 * ts * ys + 3 * ts * ys ^ 2)
    (eks : ks = 1 - (1 + 3 * ys) / Ds) :
    ts * deriv (fun ts ↦ 1 - (1 + 3 * ys) / (1 + 3 * ys + 3 * ts * ys + 3 * ts * ys ^ 2)) ts = ks * (1 - ks) := by
  subst eks eDs
  have hder : HasDerivAt (fun ts ↦ 1 - (1 + 3 * ys) / (1 + 3 * ys + 3 * ts * ys + 3 * ts * ys ^ 2)) _ ts :=
    ((hasDerivAt_const _ (1 + 3 * ys)).fun_div (((((hasDerivAt_id' _).const_mul 3).mul_const ys).const_add (1 + 3 * ys)).fun_add (((hasDerivAt_id' _).const_mul 3).mul_const (ys ^ 2))) (by positivity)).const_sub 1
  rw [hder.deriv]
  field_simp
  ring

/-- The probability 3·ts·ys²/Ds of finding both pairs in the 2p shell equals ks·rs. -/
theorem probability_of_both_pairs_in_2p (ys ts Ds ks rs : ℝ) (hys : 0 < ys) (hts : 0 < ts)
    (eDs : Ds = 1 + 3 * ys + 3 * ts * ys + 3 * ts * ys ^ 2)
    (eks : ks = 1 - (1 + 3 * ys) / Ds) (ers : rs = ys / (1 + ys)) :
    3 * ts * ys ^ 2 / Ds = ks * rs := by
  subst ers eks eDs
  field_simp
  ring

/-- At fixed ys, the logarithmic derivative (ts/Tcs)·∂Tcs/∂ts of the magnitude of the core transfer equals 1/2 − ks. -/
theorem core_transfer_log_derivative (ys ts Ds Tcs ks : ℝ) (hys : 0 < ys) (hts : 0 < ts)
    (eDs : Ds = 1 + 3 * ys + 3 * ts * ys + 3 * ts * ys ^ 2)
    (eTcs : Tcs = √(ys * ts) * (1 + 2 * ys) / Ds) (eks : ks = 1 - (1 + 3 * ys) / Ds) :
    ts * deriv (fun ts ↦ √(ys * ts) * (1 + 2 * ys) / (1 + 3 * ys + 3 * ts * ys + 3 * ts * ys ^ 2)) ts / Tcs = 1 / 2 - ks := by
  subst eks eTcs eDs
  have hder : HasDerivAt (fun ts ↦ √(ys * ts) * (1 + 2 * ys) / (1 + 3 * ys + 3 * ts * ys + 3 * ts * ys ^ 2)) _ ts :=
    ((((hasDerivAt_id' _).const_mul ys).sqrt (by positivity)).mul_const (1 + 2 * ys)).fun_div (((((hasDerivAt_id' _).const_mul 3).mul_const ys).const_add (1 + 3 * ys)).fun_add (((hasDerivAt_id' _).const_mul 3).mul_const (ys ^ 2))) (by positivity)
  rw [hder.deriv]
  field_simp
  rw [Real.sq_sqrt (by positivity)]
  ring

end GeminalCoefficientsAndOrbitalOccupationsIn
